import Mathlib

/-!
# Λ doubling of a ²Π state in pure precession: sum rule and Hund's case (a) coefficients

A ²Π state with spin–orbit constant A and rotational constant B is perturbed by a single distant ²Σ⁺ state, with gap ΔE = E_Π − E_Σ. In pure precession, with orbital angular momentum l, the Λ-doubling constants are q = 2B²l(l+1)/ΔE and p = yq, where y = A/B.

For total angular momentum J, x = J + ½ and z = √(x² − 1). XS = √((y − 2)² + 4z²) is the separation of the two ²Π ladders in units of B. To first order in 1/ΔE, the doublet splitting E_f − E_e in units of q is taken as given:

x[XS − s(y − 2)][2y + s·XS]/(2·XS).

It is called dlo on the lower ladder (s = −1) and dup on the upper (s = +1). Hund's case (a) corresponds to small u = z/(y − 2), where the ²Π₁/₂ ladder has s = −sgn(y − 2).
-/

open Real

namespace DoublingOfAStateInPure

/-- At the same J, the splittings of the upper and lower ladders add up to (y + 2)x in units of q, that is, to (p + 2q)(J + ½). -/
theorem doublet_splittings_sum_rule (x y z XS dlo dup : ℝ) (hx : 0 < x) (hne : 2 * XS ≠ 0) (ez : z = √(x ^ 2 - 1))
    (eXS : XS = √((y - 2) ^ 2 + 4 * z ^ 2))
    (edlo : dlo = x * (XS + (y - 2)) * (2 * y - XS) / (2 * XS))
    (edup : dup = x * (XS - (y - 2)) * (2 * y + XS) / (2 * XS)) :
    dup + dlo = (y + 2) * x := by
  subst edup edlo eXS ez
  grind

/-- The expression (1 + 1/√(1 + 4u²))(2y − (y − 2)√(1 + 4u²))/2 for the ²Π₁/₂ splitting divided by qx equals y + 2 at u = 0. -/
theorem pi_half_splitting_factor_at_u_zero (y : ℝ) (hne : √(1 + 4 * 0 ^ 2) ≠ 0) :
    (1 + 1 / √(1 + 4 * 0 ^ 2)) * (2 * y - (y - 2) * √(1 + 4 * 0 ^ 2)) / 2 = y + 2 := by
  ring

/-- For y ≠ 2, the coefficient (3y − 2)/(y − 2)² of qxz² in the leading case (a) term of the ²Π₃/₂ splitting equals (y + 2)/(y − 2)² + 2/(y − 2). -/
theorem pi_three_halves_leading_coefficient_partial_fractions (y : ℝ) (hne : (y - 2) ^ 2 ≠ 0) (hne1 : y - 2 ≠ 0) :
    (3 * y - 2) / (y - 2) ^ 2 = (y + 2) / (y - 2) ^ 2 + 2 / (y - 2) := by
  field_simp
  ring

end DoublingOfAStateInPure
